import Mathlib

/-!
# Squeezing an adhesive between two discs until it gels

A constant net force F presses together two rigid, parallel discs of radius Rs. The thin gap between them is filled to the edge with an incompressible Newtonian adhesive, which does not slip and flows without inertia or capillary forces. At a given moment hs is the gap, es the spatially uniform viscosity and v = −dhs/dt the closing speed; r is the distance from the axis. The pressure above ambient is 3·es·v·(Rs² − r²)/hs³.

During curing the viscosity grows with time t as η₀·exp(t/τ), until the gap freezes at the gel time t_g. With h₀ the initial gap, q = 4F·h₀²·τ/(3π·Rs⁴·η₀) and y = exp(−t_g/τ), the ratio of final to initial gap is 1/√(1 + q(1 − y)).
-/

open Real

namespace SqueezingAnAdhesiveBetweenTwoDiscs

/-- For the parabolic pressure profile between the discs, the outward flux per unit circumference, −hs³/(12·es) times the radial pressure gradient, equals r·v/2. -/
theorem radial_flux_of_squeeze_pressure (r Rs hs es v : ℝ) (hr : 0 < r) (hRs : 0 < Rs) (hhs : 0 < hs) (hes : 0 < es) (hv : 0 < v) :
    (-hs ^ 3) / (12 * es) * deriv (fun r ↦ 3 * es * v * (Rs ^ 2 - r ^ 2) / hs ^ 3) r = r * v / 2 := by
  have hder : HasDerivAt (fun r ↦ 3 * es * v * (Rs ^ 2 - r ^ 2) / hs ^ 3) _ r :=
    ((((hasDerivAt_id' _).fun_pow 2).const_sub (Rs ^ 2)).const_mul (3 * es * v)).div_const (hs ^ 3)
  rw [hder.deriv]
  field_simp
  ring

/-- At y = 0, the limit of late gelation, the derivative of the ratio of final to initial gap with respect to y = exp(−t_g/τ) is q/(2(1 + q)√(1 + q)). -/
theorem deriv_gap_ratio_at_late_gelation_limit (q : ℝ) (hq : 0 < q) (hne : √(1 + q * (1 - 0)) ≠ 0) :
    deriv (fun y ↦ 1 / √(1 + q * (1 - y))) 0 = q / (2 * (1 + q) * √(1 + q)) := by
  have hder : HasDerivAt (fun y ↦ 1 / √(1 + q * (1 - y))) _ 0 :=
    (hasDerivAt_const _ 1).fun_div (((((hasDerivAt_id' _).const_sub 1).const_mul q).const_add 1).sqrt (by positivity)) (by positivity)
  rw [hder.deriv]
  grind

end SqueezingAnAdhesiveBetweenTwoDiscs
